import Mathlib

/-!
# Phonon heat flow and shear-wave transmission at a solid interface

Two isotropic solids meet at a plane interface that phonons cross without absorption. With linear dispersion and frequency-independent transmission, the net heat flux from solid 1 to solid 2 is proportional to the difference of the fourth powers of the temperatures of the two incoming phonon populations. These temperatures are Tm + d/2 in solid 1 and Tm − d/2 in solid 2, so Tm is their mean and d their difference.

The transmission is considered for a shear wave arriving from solid 1, polarised parallel to the interface and perpendicular to the plane of incidence. Here a1 = ρ₁c₁cos θ₁ and b1 = ρ₂c₂cos θ₂, with density ρᵢ, shear speed cᵢ and propagation angle θᵢ to the interface normal in solid i. Continuity of displacement and traction gives the reflected amplitude (a1 − b1)/(a1 + b1) for unit incident amplitude.
-/

open Real

namespace PhononHeatFlowAndShearWave

/-- The difference of the fourth powers of the two temperatures equals 4·Tm³·d times the factor 1 + d²/(4·Tm²). -/
theorem fourth_power_temperature_difference (Tm d : ℝ) (hTm : 0 < Tm) (hd : 0 < d) :
    (Tm + d / 2) ^ 4 - (Tm - d / 2) ^ 4 = 4 * Tm ^ 3 * d * (1 + d ^ 2 / (4 * Tm ^ 2)) := by
  field_simp
  ring

/-- One minus the square of the reflected amplitude (a1 − b1)/(a1 + b1) equals the transmitted energy fraction 4·a1·b1/(a1 + b1)². -/
theorem shear_wave_transmission_from_reflected_amplitude (a1 b1 : ℝ) (ha1 : 0 < a1) (hb1 : 0 < b1) :
    1 - ((a1 - b1) / (a1 + b1)) ^ 2 = 4 * a1 * b1 / (a1 + b1) ^ 2 := by
  field_simp
  ring

end PhononHeatFlowAndShearWave
